import Mathlib

/-!
# Compensating charge and formal polarisation of a polar stack

A stack of N bilayers consists of infinite, uniformly charged planes normal to z, with frozen charges and no external field. Each bilayer is a plane of charge per area +s with a plane −s a distance R1 above it; the next bilayer begins a distance R2 higher. Compensation changes the lowest plane to s − xs and the highest to −s + xs, where xs = s·R1/(R1 + R2). The potential drop is the potential below the stack minus that above it.

The formal polarisation along z is the dipole of one repeat cell of the uncompensated stack divided by the cell volume, for planes without a dipole of their own. It is −xs for the cell with +s below −s (spacing R1), and s·R2/(R1 + R2) for the cell with −s below +s (spacing R2).
-/

open Real

namespace CompensatingChargeAndFormalPolarisationOf

/-- With the outer planes compensated by xs, the potential drop across the stack times ε₀ equals s·R1·R2/(R1 + R2), whatever the number of bilayers. -/
theorem compensated_drop_independent_of_bilayer_number (R1 R2 s N xs : ℝ) (hR1 : 0 < R1) (hR2 : 0 < R2) (hs : 0 < s) (hN : 0 < N)
    (exs : xs = s * R1 / (R1 + R2)) :
    N * R1 * (s - xs) - (N - 1) * R2 * xs = s * R1 * R2 / (R1 + R2) := by
  subst exs
  field_simp
  ring

/-- The formal polarisations obtained from the two choices of repeat cell differ by the plane charge per area s. -/
theorem polarisation_difference_eq_plane_charge (R1 R2 s xs : ℝ) (hR1 : 0 < R1) (hR2 : 0 < R2) (hs : 0 < s)
    (exs : xs = s * R1 / (R1 + R2)) :
    s * R2 / (R1 + R2) - (-xs) = s := by
  subst exs
  field_simp
  ring

end CompensatingChargeAndFormalPolarisationOf
